import Mathlib

/-!
# Pairing equilibrium of hydrogen on the dimers of Si(001)-(2×1)

Hydrogen atoms are in equilibrium on a large number of silicon dimers, each with two equivalent sites holding at most one atom apiece. Bringing two lone atoms onto one dimer releases the pairing energy D; atoms on different dimers do not interact, and internal partition functions cancel in this exchange.

The symbol th is the coverage (atoms per site), w = exp(D/kT) with Boltzmann constant k and temperature T, and be = √(1 + 4·th·(1 − th)·(w − 1)). The equilibrium fractions of empty, singly occupied and doubly occupied dimers are f0e, f1e and f2e. Counting atoms and dimers gives f2e = th − f1e/2 and f0e = 1 − th − f1e/2. The law of mass action, w·f1e² = 4·f0e·f2e, then gives f1e = 4·th·(1 − th)/(1 + be). These expressions for be and the fractions are taken as hypotheses.
-/

open Real

namespace PairingEquilibriumOfHydrogenOnThe

/-- The equilibrium fraction of doubly occupied dimers, th − f1e/2, factors as th·(be − 1 + 2·th)/(be + 1). -/
theorem doubly_occupied_fraction_factored (w th be f1e f2e : ℝ) (hw : 0 < w) (hth : 0 < th) (hne : 1 + be ≠ 0) (hne1 : be + 1 ≠ 0)
    (ebe : be = √(1 + 4 * th * (1 - th) * (w - 1)))
    (ef1e : f1e = 4 * th * (1 - th) / (1 + be)) (ef2e : f2e = th - f1e / 2) :
    f2e = th * (be - 1 + 2 * th) / (be + 1) := by
  subst ef2e ef1e ebe
  field_simp
  ring

/-- The equilibrium fraction of empty dimers, 1 − th − f1e/2, factors as (1 − th)·(be + 1 − 2·th)/(be + 1). -/
theorem empty_fraction_factored (w th be f1e f0e : ℝ) (hw : 0 < w) (hth : 0 < th) (hne : 1 + be ≠ 0) (hne1 : be + 1 ≠ 0)
    (ebe : be = √(1 + 4 * th * (1 - th) * (w - 1)))
    (ef1e : f1e = 4 * th * (1 - th) / (1 + be)) (ef0e : f0e = 1 - th - f1e / 2) :
    f0e = (1 - th) * (be + 1 - 2 * th) / (be + 1) := by
  subst ef0e ef1e ebe
  field_simp
  ring

/-- The variance of the number of atoms on a dimer, the mean square f1e + 4·f2e minus the squared mean 4·th², equals be times the singly occupied fraction f1e. -/
theorem occupation_variance_eq_be_mul_singly_occupied_fraction (w th be f1e f2e : ℝ) (hw : 0 < w) (hth : 0 < th) (hne : 1 + be ≠ 0)
    (ebe : be = √(1 + 4 * th * (1 - th) * (w - 1)))
    (ef1e : f1e = 4 * th * (1 - th) / (1 + be)) (ef2e : f2e = th - f1e / 2) :
    f1e + 4 * f2e - 4 * th ^ 2 = be * f1e := by
  subst ef2e ef1e ebe
  field_simp
  ring

end PairingEquilibriumOfHydrogenOnThe
